import Mathlib

/-!
# Wire resistance from ballistic to diffusive transport: backscattering length versus mean free path

A straight wire of length Lx carries degenerate free electrons with Fermi wave number kk, Fermi velocity vs and density n = kk³/(3π²). The walls reflect specularly. Collisions are elastic, isotropic and incoherent, with mean free path ls. The elementary charge is es, and hb is the reduced Planck constant, so h = 2π·hb. All variables are positive.

Giving each wire segment one transmission probability, independent of the electrons' angular distribution, the Landauer formula yields the linear-response resistance R₀(1 + Lx/lam), where R₀ is the ballistic resistance and lam is the backscattering length. Setting lam = ls is wrong; lam = (4/3)·ls reproduces the Drude resistivity. The long wire's conductivity is es²·kk²·lam/(2πh). The density of states per volume at the Fermi energy, including spin, is ν = kk²/(π²·hb·vs).
-/

open Real

namespace WireResistanceFromBallisticToDiffusive

/-- With the free-electron density n = kk³/(3π²) and h = 2π·hb, the Drude resistivity hb·kk/(n·es²·ls) equals 3πh/(2·es²·kk²·ls). -/
theorem drude_resistivity_in_terms_of_fermi_wave_number (kk ls hb es : ℝ) (hkk : 0 < kk) (hls : 0 < ls) (hhb : 0 < hb) (hes : 0 < es) :
    hb * kk / (kk ^ 3 / (3 * π ^ 2) * es ^ 2 * ls) = 3 * π * (2 * π * hb) / (2 * es ^ 2 * kk ^ 2 * ls) := by
  field_simp

/-- The long wire's conductivity divided by es²·ν, which is the diffusion constant according to the Einstein relation, equals vs·lam/4. -/
theorem einstein_diffusion_constant_from_backscattering_length (kk lam hb es vs : ℝ) (hkk : 0 < kk) (hlam : 0 < lam) (hhb : 0 < hb) (hes : 0 < es)
    (hvs : 0 < vs) :
    es ^ 2 * kk ^ 2 * lam / (2 * π * 2 * π * hb) / (es ^ 2 * kk ^ 2 / (π ^ 2 * hb * vs)) = vs * lam / 4 := by
  field_simp
  ring

/-- The wrong resistance R₀(1 + Lx/ls) exceeds the corrected resistance R₀(1 + 3·Lx/(4·ls)) by the fraction Lx/(4·ls + 3·Lx) of the latter. -/
theorem relative_error_of_using_mean_free_path_as_backscattering_length (ls Lx : ℝ) (hls : 0 < ls) (hLx : 0 < Lx) :
    (1 + Lx / ls) / (1 + 3 * Lx / (4 * ls)) - 1 = Lx / (4 * ls + 3 * Lx) := by
  field_simp
  ring

/-- At fixed mean free path, the derivative of the relative error Lx/(4·ls + 3·Lx) with respect to the wire length Lx is 4·ls/(4·ls + 3·Lx)². -/
theorem derivative_of_relative_error_with_respect_to_length (ls Lx : ℝ) (hls : 0 < ls) (hLx : 0 < Lx) :
    deriv (fun Lx ↦ Lx / (4 * ls + 3 * Lx)) Lx = 4 * ls / (4 * ls + 3 * Lx) ^ 2 := by
  have hder : HasDerivAt (fun Lx ↦ Lx / (4 * ls + 3 * Lx)) _ Lx :=
    (hasDerivAt_id' _).fun_div (((hasDerivAt_id' _).const_mul 3).const_add (4 * ls)) (by positivity)
  rw [hder.deriv]
  ring

end WireResistanceFromBallisticToDiffusive
